import Mathlib

/-!
# Edge Bias and Backscatter in Electron-Beam Line Patterns

An electron beam writes a wide field of parallel lines. Forward scattering (Gaussian 1/e radius α) and backscattering deposit energy, and edges print at a fixed energy threshold. The pitch is much smaller than the backscatter range; lines and spaces are wider than a few α. The bias, the inward shift of each written edge, is small compared with α.

ea and eq are the ratio of backscattered to forward-scattered energy, r is the target line density, and rz the density whose unbiased lines print on target at the correct dose. The actual dose is 1 + d times the correct one, and G = 1/(√π α) + 2ea/pitch. q is the dose to size of unbiased lines at density v1 divided by that at v2. pq is the pitch. kq is the slope of bias against density in bias_slope_inversion_deriv, and √π α ea in bias_slope_deriv.
-/

open Real

namespace EdgeBiasAndBackscatterInElectron

/-- When the dose is too high by the fraction d, the bias (ea(r − rz) + (1/2 + ea·rz)·d/(1 + d))/G satisfies the first-order condition for the printed edge to fall on target. -/
theorem bias_with_dose_error_satisfies_edge_condition (ea r rz d G : ℝ) (hea : 0 < ea) (hr : 0 < r) (hrz : 0 < rz) (hd : 0 < d) (hG : 0 < G) :
    (1 + d) * (1 / 2 + ea * r - G * ((ea * (r - rz) + (1 / 2 + ea * rz) * d / (1 + d)) / G)) = 1 / 2 + ea * rz := by
  field_simp
  ring

/-- The derivative of the backscatter ratio (q − 1)/(2(v2 − q·v1)) with respect to the dose ratio q, multiplied by q, equals 2(1/2 + eq·v1)(1/2 + eq·v2)/(v2 − v1). -/
theorem backscatter_ratio_sensitivity_to_dose_ratio (q v1 v2 eq : ℝ) (hq : 0 < q) (hv1 : 0 < v1) (hv2 : 0 < v2) (hne : 2 * (v2 - q * v1) ≠ 0)
    (hne1 : v2 - v1 ≠ 0) (eeq : eq = (q - 1) / (2 * (v2 - q * v1))) :
    q * deriv (fun q ↦ (q - 1) / (2 * (v2 - q * v1))) q = 2 * (1 / 2 + eq * v1) * (1 / 2 + eq * v2) / (v2 - v1) := by
  subst eeq
  have hder : HasDerivAt (fun q ↦ (q - 1) / (2 * (v2 - q * v1))) _ q :=
    ((hasDerivAt_id' _).sub_const 1).fun_div ((((hasDerivAt_id' _).mul_const v1).const_sub v2).const_mul 2) hne
  rw [hder.deriv]
  grind

/-- The quantity √π α ea, written as kq/(1 − 2kq/pq) in terms of the bias slope kq, has the derivative 1/(1 − 2kq/pq)² with respect to that slope at fixed pitch. -/
theorem bias_slope_inversion_deriv (kq pq : ℝ) (hkq : 0 < kq) (hpq : 0 < pq) (hne : 1 - 2 * kq / pq ≠ 0)
    (hne1 : (1 - 2 * kq / pq) ^ 2 ≠ 0) :
    deriv (fun kq ↦ kq / (1 - 2 * kq / pq)) kq = 1 / (1 - 2 * kq / pq) ^ 2 := by
  have hder : HasDerivAt (fun kq ↦ kq / (1 - 2 * kq / pq)) _ kq :=
    (hasDerivAt_id' _).fun_div ((((hasDerivAt_id' _).const_mul 2).div_const pq).const_sub 1) hne
  rw [hder.deriv]
  ring

/-- The bias slope kq/(1 + 2kq/pq), with kq = √π α ea, has the derivative 1/(1 + 2kq/pq)² with respect to kq at fixed pitch. -/
theorem bias_slope_deriv (kq pq : ℝ) (hkq : 0 < kq) (hpq : 0 < pq) :
    deriv (fun kq ↦ kq / (1 + 2 * kq / pq)) kq = 1 / (1 + 2 * kq / pq) ^ 2 := by
  have hder : HasDerivAt (fun kq ↦ kq / (1 + 2 * kq / pq)) _ kq :=
    (hasDerivAt_id' _).fun_div ((((hasDerivAt_id' _).const_mul 2).div_const pq).const_add 1) (by positivity)
  rw [hder.deriv]
  ring

end EdgeBiasAndBackscatterInElectron
